import Mathlib

/-!
# Variational bounds on the binding of two electrons to a charge Z

Two electrons in a spin singlet surround a fixed charge Z (H⁻ for Z=1). Lengths are in Bohr radii divided by Z, energies in Z² hartrees. The repulsion coupling is lam=1/Z; binding means energy below −1/2.

For a normalised trial function, T, U and W are the expectation values of the kinetic energy, 1/r₁+1/r₂ and 1/r₁₂. Contracting it by a factor z>0 gives the energy z²T−z(U−lam·W), a variational upper bound on the ground energy.

Trial functions use normalised 1s orbitals u_a, u_b with exponents a, b; their integrals are taken as given. The 1s² function has a=b=1. The split-shell function is proportional to u_a(r₁)u_b(r₂)+u_b(r₁)u_a(r₂), with a=1+t, b=1−t and squared orbital overlap p³, where p=ab. A1, A2 denote u_a(r₁), u_a(r₂), and B1, B2 denote u_b(r₁), u_b(r₂).
-/

open Real

namespace VariationalBoundsOnTheBindingOf

/-- The Coulomb repulsion of two 1s densities, J(a,b) = b − b³/(a+b)² − ab³/(a+b)³, equals ab(a²+3ab+b²)/(a+b)³. -/
theorem coulomb_integral_common_denominator (a b : ℝ) (ha : 0 < a) (hb : 0 < b) :
    b - b ^ 3 / (a + b) ^ 2 - a * b ^ 3 / (a + b) ^ 3 = a * b * (a ^ 2 + 3 * a * b + b ^ 2) / (a + b) ^ 3 := by
  field_simp
  ring

/-- For equal exponents, the expression for the Coulomb repulsion of two 1s densities reduces to J(a,a) = 5a/8. -/
theorem coulomb_integral_equal_exponents (a : ℝ) (ha : 0 < a) :
    a * a * (a ^ 2 + 3 * a * a + a ^ 2) / (a + a) ^ 3 = 5 * a / 8 := by
  field_simp
  ring

/-- At the scale z = (U − lam·W)/(2T), the derivative of the kinetic energy z²T with respect to z equals U − lam·W. -/
theorem kinetic_slope_at_optimal_scale (lam T U W : ℝ) (hlam : 0 < lam) (hT : 0 < T) (hU : 0 < U) (hW : 0 < W) :
    deriv (fun z ↦ z ^ 2 * T) ((U - lam * W) / (2 * T)) = U - lam * W := by
  have hder : HasDerivAt (fun z ↦ z ^ 2 * T) _ ((U - lam * W) / (2 * T)) :=
    ((hasDerivAt_id' _).fun_pow 2).mul_const T
  rw [hder.deriv]
  grind

/-- At z = (U − lam·W)/(2T), the trial energy expression z²T − z(U − lam·W) takes the value −(U − lam·W)²/(4T). -/
theorem trial_energy_at_optimal_scale (lam T U W : ℝ) (hlam : 0 < lam) (hT : 0 < T) (hU : 0 < U) (hW : 0 < W) :
    ((U - lam * W) / (2 * T)) ^ 2 * T - (U - lam * W) / (2 * T) * (U - lam * W) = (-(U - lam * W) ^ 2) / (4 * T) := by
  field_simp
  ring

/-- At the coupling lam = (U − √(2T))/W, the energy expression −(U − lam·W)²/(4T) equals the binding threshold −1/2. -/
theorem scaled_energy_equals_threshold_at_crossing (T U W : ℝ) (hT : 0 < T) (hU : 0 < U) (hW : 0 < W) :
    (-(U - (U - √(2 * T)) / W * W) ^ 2) / (4 * T) = (-1) / 2 := by
  grind

/-- With the 1s² values T = 1, U = 2 and W = 5/8, the expression −(U − lam·W)²/(4T) becomes the screened energy −(1 − 5·lam/16)². -/
theorem screened_energy_closed_form (lam : ℝ) (hlam : 0 < lam) :
    (-(2 - lam * (5 / 8)) ^ 2) / (4 * 1) = -(1 - 5 * lam / 16) ^ 2 := by
  ring

/-- The screened 1s² energy −(1 − 5·lam/16)² equals the first-order energy −1 + 5·lam/8 minus (5/16)²·lam². -/
theorem screened_energy_expansion (lam : ℝ) (hlam : 0 < lam) :
    -(1 - 5 * lam / 16) ^ 2 = (-1) + 5 * lam / 8 - (5 / 16) ^ 2 * lam ^ 2 := by
  ring

/-- With g = u_a + u_b and d = u_a − u_b, the combination [g(r₁)g(r₂) − d(r₁)d(r₂)]/2 equals the unnormalised split-shell function u_a(r₁)u_b(r₂) + u_b(r₁)u_a(r₂). -/
theorem split_shell_as_two_configurations (A1 A2 B1 B2 : ℝ) (hA1 : 0 < A1) (hA2 : 0 < A2) (hB1 : 0 < B1) (hB2 : 0 < B2) :
    ((A1 + B1) * (A2 + B2) - (A1 - B1) * (A2 - B2)) / 2 = A1 * B2 + B1 * A2 := by
  ring

/-- For a = 1 + t and b = 1 − t, the split-shell kinetic energy T = [(a²+b²)/2 + ab·(ab)³]/(1 + (ab)³) equals (2 − p + p⁴)/(1 + p³), with p = 1 − t². -/
theorem split_shell_kinetic_energy_in_shape_parameter (t : ℝ) (ht : 0 < t) (hne : 1 + ((1 + t) * (1 - t)) ^ 3 ≠ 0)
    (hne1 : 1 + (1 - t ^ 2) ^ 3 ≠ 0) :
    (((1 + t) ^ 2 + (1 - t) ^ 2) / 2 + (1 + t) * (1 - t) * ((1 + t) * (1 - t)) ^ 3) / (1 + ((1 + t) * (1 - t)) ^ 3) = (2 - (1 - t ^ 2) + (1 - t ^ 2) ^ 4) / (1 + (1 - t ^ 2) ^ 3) := by
  ring

/-- For a = 1 + t and b = 1 − t, the split-shell repulsion W = [J(a,b) + 5(ab)³/8]/(1 + (ab)³), where J(a,b) = ab(a²+3ab+b²)/(a+b)³, equals p(4 + p + 5p²)/(8(1 + p³)), with p = 1 − t². -/
theorem split_shell_repulsion_in_shape_parameter (t : ℝ) (ht : 0 < t) (hne : 1 + ((1 + t) * (1 - t)) ^ 3 ≠ 0)
    (hne1 : (1 + t + (1 - t)) ^ 3 ≠ 0) (hne2 : 8 * (1 + (1 - t ^ 2) ^ 3) ≠ 0) :
    ((1 + t) * (1 - t) * ((1 + t) ^ 2 + 3 * (1 + t) * (1 - t) + (1 - t) ^ 2) / (1 + t + (1 - t)) ^ 3 + 5 * ((1 + t) * (1 - t)) ^ 3 / 8) / (1 + ((1 + t) * (1 - t)) ^ 3) = (1 - t ^ 2) * (4 + (1 - t ^ 2) + 5 * (1 - t ^ 2) ^ 2) / (8 * (1 + (1 - t ^ 2) ^ 3)) := by
  field_simp
  ring

/-- With T = 25/18, U = 2 and W = 23/72, the split-shell values for p = 1/2, the expression −(U − lam·W)²/(4T) becomes −(9/50)(2 − 23·lam/72)². -/
theorem split_shell_energy_closed_form (lam : ℝ) (hlam : 0 < lam) :
    (-(2 - lam * (23 / 72)) ^ 2) / (4 * (25 / 18)) = (-(9 / 50)) * (2 - 23 * lam / 72) ^ 2 := by
  ring

/-- The first-order estimate of the energy in hartrees needed to remove one electron, Z² times the difference between the threshold −1/2 and the energy −1 + 5/(8Z), equals Z²/2 − 5Z/8. -/
theorem first_order_removal_energy (Z : ℝ) (hZ : 0 < Z) :
    Z ^ 2 * ((-1) / 2 - ((-1) + 5 / (8 * Z))) = Z ^ 2 / 2 - 5 * Z / 8 := by
  field_simp
  ring

end VariationalBoundsOnTheBindingOf
